import Mathlib

/-!
# Salt velocity and cation transference number in a LiPF₆ electrolyte

A solution of fully dissociated LiPF₆ fills a porous separator stack between two lithium electrodes. It is electroneutral, and the solvent counts as one component. cs and cz are the concentrations of salt and solvent per pore volume, and Om and Omz are their constant partial molar volumes, with Om·cs + Omz·cz = 1.

The first theorem concerns the cell without current. Both ions then move at the common velocity vel and the solvent at vz, and the total volume flux Om·cs·vel + Omz·cz·vz is zero.

The second concerns a solution of uniform composition that carries current. Here va and vb are the velocities of cation and anion relative to the solvent, and Kp and Km are the friction coefficients of cation and anion with the solvent. The summed force balances give Kp·va = −Km·vb.
-/

open Real

namespace SaltVelocityAndCationTransferenceNumber

/-- At zero volume flux, the velocity of the salt relative to the solvent is the salt velocity divided by the volume fraction of the solvent, Omz·cz. -/
theorem salt_velocity_relative_to_solvent (cs cz Om vel Omz vz : ℝ) (hcs : 0 < cs) (hcz : 0 < cz) (hOm : 0 < Om) (hvel : 0 < vel)
    (hne : Omz * cz ≠ 0) (eOmz : Omz = (1 - Om * cs) / cz)
    (evz : vz = (-Om) * cs * vel / (Omz * cz)) :
    vel - vz = vel / (Omz * cz) := by
  subst evz eOmz
  grind

/-- The cation transference number relative to the solvent, va/(va − vb), equals the anion–solvent friction coefficient divided by the sum of the two ion–solvent friction coefficients. -/
theorem cation_transference_number_from_friction (Kp Km va vb : ℝ) (hKp : 0 < Kp) (hKm : 0 < Km) (hva : 0 < va) (hne : va - vb ≠ 0)
    (evb : vb = (-Kp) * va / Km) :
    va / (va - vb) = Km / (Kp + Km) := by
  subst evb
  grind

end SaltVelocityAndCationTransferenceNumber
